import Mathlib

/-!
# Vortex pairs in a superconducting film: Kosterlitz flow and current unbinding

An infinite superconducting film has phase stiffness J, dilute vortices, no magnetic screening and no pinning. Ks is the running coupling K (initially J/k_BT) and y the vortex fugacity. The Kosterlitz flow in the logarithmic length scale l is taken as given: dK/dl = −4π³K²y², dy/dl = (2 − πK)y. For x = 2 − πK and u = 4πy, its lowest order about x = u = 0 is the quadratic flow dx/dl = u², du/dl = xu, with constant C = u² − x². Here w = √|C|, and L = l + l₀ is the shifted scale.

Under a sheet current j, a vortex–antivortex pair of separation X, aligned with the Lorentz force f = jΦ₀, has energy p ln X − fX plus a constant, where p = 2πJ and Φ₀ = h/2e.
-/

open Real

namespace VortexPairsInASuperconductingFilm

/-- Under the Kosterlitz flow, the rate of change of x = 2 − πK, written as (dx/dK)(dK/dl), equals (1 − x/2)²u² with u = 4πy. -/
theorem kosterlitz_flow_of_x (Ks y : ℝ) (hKs : 0 < Ks) (hy : 0 < y) :
    deriv (fun Ks ↦ 2 - π * Ks) Ks * ((-Ks ^ 2) * 4 * π ^ 3 * y ^ 2) = (1 - (2 - π * Ks) / 2) ^ 2 * (4 * π * y) ^ 2 := by
  have hder : HasDerivAt (fun Ks ↦ 2 - π * Ks) _ Ks :=
    ((hasDerivAt_id' _).const_mul π).const_sub 2
  rw [hder.deriv]
  ring

/-- On the branch C < 0 of the quadratic flow, u = w/sinh(wL) satisfies du/dL = xu with x = −w coth(wL). -/
theorem hyperbolic_branch_satisfies_u_equation (w L : ℝ) (hw : 0 < w) (hL : 0 < L) :
    deriv (fun L ↦ w / sinh (w * L)) L = (-w) * cosh (w * L) / sinh (w * L) * (w / sinh (w * L)) := by
  have hder : HasDerivAt (fun L ↦ w / sinh (w * L)) _ L :=
    (hasDerivAt_const _ w).fun_div ((hasDerivAt_id' _).const_mul w).sinh (by positivity)
  rw [hder.deriv]
  ring

/-- On the critical branch C = 0 of the quadratic flow, x = −1/L satisfies dx/dL = u² with u = 1/L. -/
theorem critical_branch_satisfies_x_equation (L : ℝ) (hL : 0 < L) :
    deriv (fun L ↦ (-1) / L) L = (1 / L) ^ 2 := by
  have hder : HasDerivAt (fun L ↦ (-1) / L) _ L :=
    (hasDerivAt_const _ (-1)).fun_div (hasDerivAt_id' _) (by positivity)
  rw [hder.deriv]
  ring

/-- On the critical branch C = 0 of the quadratic flow, u = 1/L satisfies du/dL = xu with x = −1/L. -/
theorem critical_branch_satisfies_u_equation (L : ℝ) (hL : 0 < L) :
    deriv (fun L ↦ 1 / L) L = (-1) / L * (1 / L) := by
  have hder : HasDerivAt (fun L ↦ 1 / L) _ L :=
    (hasDerivAt_const _ 1).fun_div (hasDerivAt_id' _) (by positivity)
  rw [hder.deriv]
  ring

/-- On the branch C > 0 of the quadratic flow, u = w/sin(wL) satisfies du/dL = xu with x = −w cot(wL), wherever sin(wL) ≠ 0. -/
theorem trigonometric_branch_satisfies_u_equation (w L : ℝ) (hw : 0 < w) (hL : 0 < L) (hne : sin (w * L) ≠ 0) :
    deriv (fun L ↦ w / sin (w * L)) L = (-w) * cos (w * L) / sin (w * L) * (w / sin (w * L)) := by
  have hder : HasDerivAt (fun L ↦ w / sin (w * L)) _ L :=
    (hasDerivAt_const _ w).fun_div ((hasDerivAt_id' _).const_mul w).sin hne
  rw [hder.deriv]
  ring

/-- At the separation X = p/f, the attraction of the pair, the derivative of p ln X with respect to X, equals the Lorentz force f. -/
theorem pair_attraction_balances_lorentz_force (p f : ℝ) (hp : 0 < p) (hf : 0 < f) :
    deriv (fun X ↦ p * log X) (p / f) = f := by
  have hder : HasDerivAt (fun X ↦ p * log X) _ (p / f) :=
    ((hasDerivAt_id' _).log (by positivity)).const_mul p
  rw [hder.deriv]
  field_simp

/-- Under the full Kosterlitz flow, u² = (4πy)² and g = 8(1/s + ln s − 1), with s = πK/2, change at the same rate: (d(u²)/dy)(dy/dl) = (dg/dK)(dK/dl). -/
theorem u_squared_and_g_have_equal_flow_rates (Ks y : ℝ) (hKs : 0 < Ks) (hy : 0 < y) :
    deriv (fun y ↦ (4 * π * y) ^ 2) y * (2 - π * Ks) * y = deriv (fun Ks ↦ 8 * (2 / (π * Ks) + log (π * Ks / 2) - 1)) Ks * ((-Ks ^ 2) * 4 * π ^ 3 * y ^ 2) := by
  have hder1 : HasDerivAt (fun y ↦ (4 * π * y) ^ 2) _ y :=
    ((hasDerivAt_id' _).const_mul (4 * π)).fun_pow 2
  have hder2 : HasDerivAt (fun Ks ↦ 8 * (2 / (π * Ks) + log (π * Ks / 2) - 1)) _ Ks :=
    ((((hasDerivAt_const _ 2).fun_div ((hasDerivAt_id' _).const_mul π) (by positivity)).fun_add ((((hasDerivAt_id' _).const_mul π).div_const 2).log (by positivity))).sub_const 1).const_mul 8
  rw [hder1.deriv, hder2.deriv]
  field_simp
  ring

end VortexPairsInASuperconductingFilm
